import Mathlib

/-!
# Seniority and the eigenvalues of the pairing operator

A shell of orbital quantum number l holds n equivalent electrons. Racah's pairing operator sums over electron pairs, giving 2l+1 on a ¹S pair and zero on other pair terms. A state of seniority v arises by adding k ¹S pairs to v electrons from which no such pair can be removed, so n = v + 2k. Qf is the pairing eigenvalue Q(n,v) = (n − v)(4l + 4 − n − v)/4, taken here as a premise. For the ¹S states of d⁴, w0, w1, w2, w3, w4 are real numbers standing for the projectors onto pair orbital momentum Λ = 0, 1, 2, 3, 4, each summed over the six electron pairs. The theorems are algebraic identities in real variables, with l, n, v, k, w0 and w2 assumed positive.
-/

open Real

namespace SeniorityAndTheEigenvaluesOfThe

/-- For n = v + 2k electrons, the expression (n − v)(4l + 4 − n − v)/4 equals k(2l + 2 − v − k). -/
theorem pairing_eigenvalue_in_terms_of_added_pairs (k v l : ℝ) (hk : 0 < k) (hv : 0 < v) (hl : 0 < l) :
    (v + 2 * k - v) * (4 * l + 4 - (v + 2 * k) - v) / 4 = k * (2 * l + 2 - v - k) := by
  ring

/-- The pairing eigenvalue Q(n,v) equals [(2l + 2 − v)² − (2l + 2 − n)²]/4. -/
theorem pairing_eigenvalue_as_difference_of_squares (n v l Qf : ℝ) (hn : 0 < n) (hv : 0 < v) (hl : 0 < l)
    (eQf : Qf = (n - v) * (4 * l + 4 - n - v) / 4) :
    Qf = ((2 * l + 2 - v) ^ 2 - (2 * l + 2 - n) ^ 2) / 4 := by
  subst eQf
  ring

/-- At fixed electron number n, the eigenvalue formula gives Q(n,v) − Q(n,v+2) = 2l + 1 − v. -/
theorem pairing_eigenvalue_gap_between_adjacent_seniorities (n v l Qf : ℝ) (hn : 0 < n) (hv : 0 < v) (hl : 0 < l)
    (eQf : Qf = (n - v) * (4 * l + 4 - n - v) / 4) :
    Qf - (n - (v + 2)) * (4 * l + 4 - n - (v + 2)) / 4 = 2 * l + 1 - v := by
  subst eQf
  ring

/-- When two electrons are added at fixed seniority v, the eigenvalue formula changes by Q(n+2,v) − Q(n,v) = 2l + 1 − n. -/
theorem pairing_eigenvalue_change_on_adding_a_pair (n v l Qf : ℝ) (hn : 0 < n) (hv : 0 < v) (hl : 0 < l)
    (eQf : Qf = (n - v) * (4 * l + 4 - n - v) / 4) :
    (n + 2 - v) * (4 * l + 4 - (n + 2) - v) / 4 - Qf = 2 * l + 1 - n := by
  subst eQf
  ring

/-- If w3 = (10·w0 + 7·w2 − 9)/5, w1 = 3 − w3 and w4 = 3 − w0 − w2, then the sum of Λ(Λ+1)·wΛ over Λ = 0, …, 4 equals 48, the value required for a ¹S state of d⁴. -/
theorem d4_pair_weights_satisfy_orbital_momentum_sum_rule (w0 w2 w3 w1 w4 : ℝ) (hw0 : 0 < w0) (hw2 : 0 < w2)
    (ew3 : w3 = (10 * w0 + 7 * w2 - 9) / 5) (ew1 : w1 = 3 - w3) (ew4 : w4 = 3 - w0 - w2) :
    2 * w1 + 6 * w2 + 12 * w3 + 20 * w4 = 48 := by
  subst ew4 ew1 ew3
  ring

end SeniorityAndTheEigenvaluesOfThe
